import Mathlib

/-!
# Electron trajectory and phase stability in two-surface multipactor

An electron (mass m, charge −q) moves non-relativistically between parallel plates a distance d apart, driven only by the uniform field of a voltage V sin ωt. It leaves the plate x = 0 with speed v₀. Here th = ωt is the phase, ph the launch phase, aa = qV/(mω²d²) the scaled voltage amplitude and bb = v₀/(ωd) the scaled emission speed. The scaled position, taken as given, is

ξ = x/d = aa·((th − ph) cos ph + sin ph − sin th) + bb·(th − ph).

At a resonance the transit lasts Nn = 2j + 1 half periods (j is physically a non-negative integer), and aa·RN = 1 − Nn·π·bb, where RN = Nn·π cos ph + 2 sin ph. To first order, each transit multiplies a launch-phase error by G = (Nn·π·aa sin ph + bb)/(2aa cos ph + bb); stability requires |G| < 1.
-/

open Real

namespace ElectronTrajectoryAndPhaseStabilityIn

/-- For positive th, ph, aa and bb, the derivative of the scaled position ξ with respect to the phase th, which is the scaled velocity, equals aa·(cos ph − cos th) + bb. -/
theorem scaled_velocity_along_trajectory (th aa bb ph : ℝ) (hth : 0 < th) (haa : 0 < aa) (hbb : 0 < bb) (hph : 0 < ph) :
    deriv (fun th ↦ aa * ((th - ph) * cos ph + sin ph - sin th) + bb * (th - ph)) th = aa * (cos ph - cos th) + bb := by
  have hder : HasDerivAt (fun th ↦ aa * ((th - ph) * cos ph + sin ph - sin th) + bb * (th - ph)) _ th :=
    ((((((hasDerivAt_id' _).sub_const ph).mul_const (cos ph)).add_const (sin ph)).fun_sub (hasDerivAt_id' _).sin).const_mul aa).fun_add (((hasDerivAt_id' _).sub_const ph).const_mul bb)
  rw [hder.deriv]
  ring

/-- For positive th, ph, aa and bb, the derivative of the scaled position ξ with respect to the launch phase ph, at fixed th, equals −aa·(th − ph) sin ph − bb. -/
theorem position_derivative_wrt_launch_phase (th aa bb ph : ℝ) (hth : 0 < th) (haa : 0 < aa) (hbb : 0 < bb) (hph : 0 < ph) :
    deriv (fun ph ↦ aa * ((th - ph) * cos ph + sin ph - sin th) + bb * (th - ph)) ph = (-aa) * (th - ph) * sin ph - bb := by
  have hder : HasDerivAt (fun ph ↦ aa * ((th - ph) * cos ph + sin ph - sin th) + bb * (th - ph)) _ ph :=
    ((((((hasDerivAt_id' _).const_sub th).fun_mul (hasDerivAt_id' _).cos).fun_add (hasDerivAt_id' _).sin).sub_const (sin th)).const_mul aa).fun_add (((hasDerivAt_id' _).const_sub th).const_mul bb)
  rw [hder.deriv]
  ring

/-- For zero emission speed and positive aa and ph, the scaled position at the turning phase th = 2π − ph, ignoring the far plate, has the derivative −2aa·(π − ph) sin ph with respect to the launch phase ph. -/
theorem turning_position_derivative_wrt_launch_phase (aa ph : ℝ) (haa : 0 < aa) (hph : 0 < ph) :
    deriv (fun ph ↦ aa * ((2 * π - ph - ph) * cos ph + sin ph - sin (2 * π - ph)) + 0 * (2 * π - ph - ph)) ph = (-2) * aa * (π - ph) * sin ph := by
  have hder : HasDerivAt (fun ph ↦ aa * ((2 * π - ph - ph) * cos ph + sin ph - sin (2 * π - ph)) + 0 * (2 * π - ph - ph)) _ ph :=
    (((((((hasDerivAt_id' _).const_sub (2 * π)).fun_sub (hasDerivAt_id' _)).fun_mul (hasDerivAt_id' _).cos).fun_add (hasDerivAt_id' _).sin).fun_sub ((hasDerivAt_id' _).const_sub (2 * π)).sin).const_mul aa).fun_add ((((hasDerivAt_id' _).const_sub (2 * π)).fun_sub (hasDerivAt_id' _)).const_mul 0)
  rw [hder.deriv]
  simp
  ring

/-- For positive bb and ph, the expression (1 − Nn·π·bb)(Nn·π sin ph + 2 cos ph) + 2bb·RN, which appears in the stability condition G > −1 at a resonance, equals 2 cos ph + K sin ph with K = Nn·π − (Nn²π² − 4)·bb. -/
theorem lower_stability_expression_eq_cos_add_sin (bb ph j Nn RN : ℝ) (hbb : 0 < bb) (hph : 0 < ph) (eNn : Nn = 2 * j + 1)
    (eRN : RN = Nn * π * cos ph + 2 * sin ph) :
    (1 - Nn * π * bb) * (Nn * π * sin ph + 2 * cos ph) + 2 * bb * RN = 2 * cos ph + (Nn * π - (Nn ^ 2 * π ^ 2 - 4) * bb) * sin ph := by
  subst eRN eNn
  ring

end ElectronTrajectoryAndPhaseStabilityIn
